import Mathlib

/-!
# Barrier to forming a strained coherent pyramidal dot

A coherent square pyramid of base length a and facet slope t (height over half the base) stands on a flat film of the same material with misfit strain f. Its extra surface energy is P·a², where P = γ(√(1+t²) − 1) and γ is the common surface energy per area; edges cost nothing. M = E/(1−ν) is the biaxial modulus. Relaxing the dot's uniform strain by u stores k·M·u² per dot volume in the support, k being a stiffness ratio. Relative to the film,
U = P·a² + (t·a³/6)·M·[(f−u)² + k·u² − f²].
The barrier lies at u = f/(1+k), a = 4P/(g·t), with elastic gain per volume g = M·f²/(1+k).

For any fixed shape of volume V, U = S·V^(2/3) − g·V, with surface coefficient S, has barrier 4S³/(27g²). Adding a misfit-independent gain g0 per volume to the elastic gain b·f² (b constant) gives g = b·f² + g0.
-/

open Real

namespace BarrierToFormingAStrainedCoherent

/-- For positive f, M, k, t and P, the pyramid's energy at relaxation u = f/(1+k) and critical base length a = 4P(1+k)/(M·f²·t) equals 16P³(1+k)²/(3M²·f⁴·t²). -/
theorem pyramid_energy_at_critical_base_length (f M k t P : ℝ) (hf : 0 < f) (hM : 0 < M) (hk : 0 < k) (ht : 0 < t) (hP : 0 < P) :
    P * (4 * P * (1 + k) / (M * f ^ 2 * t)) ^ 2 + t * (4 * P * (1 + k) / (M * f ^ 2 * t)) ^ 3 / 6 * M * ((f - f / (1 + k)) ^ 2 + k * (f / (1 + k)) ^ 2 - f ^ 2) = 16 * P ^ 3 * (1 + k) ^ 2 / (3 * M ^ 2 * f ^ 4 * t ^ 2) := by
  field_simp
  ring

/-- For positive f, b, g0 and S, the barrier U_c = 4S³/(27(b·f² + g0)²) has the local misfit exponent f·d(ln U_c)/df = −4b·f²/(b·f² + g0), with S, b and g0 held fixed. -/
theorem barrier_misfit_exponent_with_added_gain (f b g0 S : ℝ) (hf : 0 < f) (hb : 0 < b) (hg0 : 0 < g0) (hS : 0 < S) :
    f * deriv (fun f ↦ log (4 * S ^ 3 / (27 * (b * f ^ 2 + g0) ^ 2))) f = (-4) * b * f ^ 2 / (b * f ^ 2 + g0) := by
  have hder : HasDerivAt (fun f ↦ log (4 * S ^ 3 / (27 * (b * f ^ 2 + g0) ^ 2))) _ f :=
    ((hasDerivAt_const _ (4 * S ^ 3)).fun_div ((((((hasDerivAt_id' _).fun_pow 2).const_mul b).add_const g0).fun_pow 2).const_mul 27) (by positivity)).log (by positivity)
  rw [hder.deriv]
  field_simp
  ring

end BarrierToFormingAStrainedCoherent
